import Mathlib

/-!
# Droop ratio and resistive discharge of a NOR match line

A NOR match line is a single node, precharged and then disconnected from its supply, which the cells of a word discharge in parallel. Its droop is the fall of its voltage since the start of the discharge.

In the first theorem every cell draws a constant current. n is the number of cells in the word, taken as a real number, and k is the current of a mismatching cell divided by that of a matching cell. At equal capacitance and reading time, the droop of a fully matching word divided by that of a word with one mismatch is n/(k + n − 1).

In the second theorem the cells obey Ohm's law instead. b is the total conductance from the line to ground, cc the capacitance of the line, v the precharge voltage and t the time since the discharge began.
-/

open Real

namespace DroopRatioAndResistiveDischargeOf

/-- When the word grows from n to n + 1 cells, the ratio of the full-match droop to the one-mismatch droop changes by (k − 1)/((k + n)(k + n − 1)). -/
theorem droop_ratio_increment_for_one_more_cell (k n : ℝ) (hk : 0 < k) (hn : 0 < n) (hne : k + n - 1 ≠ 0)
    (hne1 : (k + n) * (k + n - 1) ≠ 0) :
    (n + 1) / (k + n) - n / (k + n - 1) = (k - 1) / ((k + n) * (k + n - 1)) := by
  field_simp
  ring

/-- For the line voltage v·exp(−b·t/cc), the capacitance times the time derivative of the voltage equals minus the conductance times the voltage. -/
theorem exponential_decay_satisfies_match_line_equation (b cc t v : ℝ) (hb : 0 < b) (hcc : 0 < cc) (ht : 0 < t) (hv : 0 < v) :
    cc * deriv (fun t ↦ v * exp ((-b) * t / cc)) t = (-b) * v * exp ((-b) * t / cc) := by
  have hder : HasDerivAt (fun t ↦ v * exp ((-b) * t / cc)) _ t :=
    (((hasDerivAt_id' _).const_mul (-b)).div_const cc).exp.const_mul v
  rw [hder.deriv]
  field_simp

end DroopRatioAndResistiveDischargeOf
